import Mathlib

/-!
# Disc Coordinates and Blaschke Factors for Gaussian Exponents

Whether radial Gaussians r^l e^(−a r²) with given exponents form a complete set can be studied by continuing their overlap with a fixed function to complex exponents s = x + iy, with real part x > 0 and imaginary part y. Lengths are measured in a fixed unit, so exponents are pure numbers. A region of the s plane is mapped onto the unit disc; for the region |s − 1| < 1 the disc coordinate is s − 1. An exponent in the set, at the real disc coordinate v, contributes the Blaschke factor (w − v)/(1 − w v) at the real disc coordinate w. In terms of exponents, a > 0 is the one at which the factor is evaluated and b > 0 the one in the set, with disc coordinates a − 1 and b − 1. The denominators are assumed to be nonzero.
-/

open Real

namespace DiscCoordinatesAndBlaschkeFactorsFor

/-- For a complex exponent s = x + iy, |s − 1|² − 1 equals |s|² − 2x. -/
theorem norm_sq_sub_one_eq_norm_sq_sub_two_re (x y : ℝ) (hx : 0 < x) :
    (x - 1) ^ 2 + y ^ 2 - 1 = x ^ 2 + y ^ 2 - 2 * x := by
  ring

/-- For real disc coordinates w and v, one minus the square of the Blaschke factor equals (1 − w²)(1 − v²)/(1 − w v)². -/
theorem one_sub_blaschke_factor_sq (w v : ℝ) (hne : 1 - w * v ≠ 0) (hne1 : (1 - w * v) ^ 2 ≠ 0) :
    1 - ((w - v) / (1 - w * v)) ^ 2 = (1 - w ^ 2) * (1 - v ^ 2) / (1 - w * v) ^ 2 := by
  field_simp
  ring

/-- With the disc coordinates a − 1 and b − 1, the Blaschke factor equals (a − b)/(a + b − a b) in terms of the Gaussian exponents. -/
theorem blaschke_factor_in_terms_of_exponents (a b : ℝ) (ha : 0 < a) (hb : 0 < b) (hne : 1 - (a - 1) * (b - 1) ≠ 0)
    (hne1 : a + b - a * b ≠ 0) :
    (a - 1 - (b - 1)) / (1 - (a - 1) * (b - 1)) = (a - b) / (a + b - a * b) := by
  ring

end DiscCoordinatesAndBlaschkeFactorsFor
